import Mathlib

/-!
# Charge sharing on a DRAM bitline: the majority signal with and without the cell capacitances

A DRAM bitline of capacitance B, precharged to V/2 and left floating, is connected to n cells, each of capacitance S. Of these, k store the supply voltage V and the rest store 0. Capacitances are constant, the far plates sit at a fixed potential P, each switch is a resistance r, and nothing leaks.

The settled bitline shift from V/2 is dv = (2k−n)SV/(2(B+nS)). The wrong shift dw = (2k−n)SV/(2B) divides the excess charge by B alone. At time t, vb is the bitline potential and vm the mean cell potential; lam = (B+nS)/(rSB) is their decay rate. The formulas for dv, dw, lam, vb and vm enter as hypotheses.

The ratio nS/B is called a. For unequal cells, the capacitances lie between S(1−d) and S(1+d), and j cells form the majority.
-/

open Real

namespace ChargeSharingOnADramBitline

/-- The difference (1+a)³ − (1+4a) equals a(a²+3a−1). Here (1+a)³ is the stored energy after sharing according to the wrong shift and 1+4a the energy before, in units of ½B(V/2)², with all cells storing V and the plates grounded. -/
theorem wrong_shift_energy_gain_factorization (a : ℝ) (ha : 0 < a) :
    (1 + a) ^ 3 - (1 + 4 * a) = a * (a ^ 2 + 3 * a - 1) := by
  ring

/-- With the bitline and all cells shifted by dw, their total excess charge (B+nS)·dw equals the true excess (2k−n)SV/2 plus an extra nS·dw. -/
theorem wrong_shift_creates_extra_charge (B S V n k dw : ℝ) (hB : 0 < B) (hS : 0 < S) (hV : 0 < V) (hn : 0 < n) (hk : 0 < k)
    (edw : dw = (2 * k - n) * S * V / (2 * B)) :
    (B + n * S) * dw = (2 * k - n) * S * V / 2 + n * S * dw := by
  subst edw
  field_simp

/-- The charge on the bitline and cells before sharing equals their charge when all sit at V/2 + dv, for any positive plate potential P. -/
theorem correct_shift_conserves_charge (B S V P n k dv : ℝ) (hB : 0 < B) (hS : 0 < S) (hV : 0 < V) (hP : 0 < P) (hn : 0 < n)
    (hk : 0 < k) (edv : dv = (2 * k - n) * S * V / (2 * (B + n * S))) :
    B * V / 2 + k * S * (V - P) + (n - k) * S * (0 - P) = B * (V / 2 + dv) + n * S * (V / 2 + dv - P) := by
  subst edv
  field_simp
  ring

/-- With the plates grounded, the stored energy before sharing minus that at the common potential V/2 + dv equals half the sum, over the bitline and cells, of each capacitance times the square of its own change of potential. -/
theorem energy_loss_eq_sum_of_squared_potential_changes (B S V n k dv : ℝ) (hB : 0 < B) (hS : 0 < S) (hV : 0 < V) (hn : 0 < n) (hk : 0 < k)
    (edv : dv = (2 * k - n) * S * V / (2 * (B + n * S))) :
    (B * V ^ 2 / 4 + k * S * V ^ 2 - (B + n * S) * (V / 2 + dv) ^ 2) / 2 = (B * dv ^ 2 + k * S * (V / 2 - dv) ^ 2 + (n - k) * S * (V / 2 + dv) ^ 2) / 2 := by
  subst edv
  field_simp
  ring

/-- For vb = V/2 + dv·(1 − exp(−lam·t)) and vm = vb + (2k−n)V/(2n)·exp(−lam·t), the charging current of the bitline, B times the time derivative of vb, equals the total switch current n(vm − vb)/r. -/
theorem bitline_transient_satisfies_current_equation (B S V r t n k dv lam vb vm : ℝ) (hB : 0 < B) (hS : 0 < S) (hV : 0 < V) (hr : 0 < r)
    (ht : 0 < t) (hn : 0 < n) (hk : 0 < k)
    (edv : dv = (2 * k - n) * S * V / (2 * (B + n * S)))
    (elam : lam = (B + n * S) / (r * S * B)) (evb : vb = V / 2 + dv * (1 - exp ((-lam) * t)))
    (evm : vm = vb + (2 * k - n) * V / (2 * n) * exp ((-lam) * t)) :
    B * deriv (fun t ↦ V / 2 + (2 * k - n) * S * V / (2 * (B + n * S)) * (1 - exp ((-((B + n * S) / (r * S * B))) * t))) t = n * (vm - vb) / r := by
  subst evm evb elam edv
  have hder : HasDerivAt (fun t ↦ V / 2 + (2 * k - n) * S * V / (2 * (B + n * S)) * (1 - exp ((-((B + n * S) / (r * S * B))) * t))) _ t :=
    ((((hasDerivAt_id' _).const_mul (-((B + n * S) / (r * S * B)))).exp.const_sub 1).const_mul ((2 * k - n) * S * V / (2 * (B + n * S)))).const_add (V / 2)
  rw [hder.deriv]
  field_simp
  ring

/-- For the same exponential transients vb and vm, S times the time derivative of vm equals the mean switch current into a cell, (vb − vm)/r. -/
theorem mean_cell_transient_satisfies_current_equation (B S V r t n k dv lam vb vm : ℝ) (hB : 0 < B) (hS : 0 < S) (hV : 0 < V) (hr : 0 < r)
    (ht : 0 < t) (hn : 0 < n) (hk : 0 < k)
    (edv : dv = (2 * k - n) * S * V / (2 * (B + n * S)))
    (elam : lam = (B + n * S) / (r * S * B)) (evb : vb = V / 2 + dv * (1 - exp ((-lam) * t)))
    (evm : vm = vb + (2 * k - n) * V / (2 * n) * exp ((-lam) * t)) :
    S * deriv (fun t ↦ V / 2 + (2 * k - n) * S * V / (2 * (B + n * S)) * (1 - exp ((-((B + n * S) / (r * S * B))) * t)) + (2 * k - n) * V / (2 * n) * exp ((-((B + n * S) / (r * S * B))) * t)) t = (vb - vm) / r := by
  subst evm evb elam edv
  have hder : HasDerivAt (fun t ↦ V / 2 + (2 * k - n) * S * V / (2 * (B + n * S)) * (1 - exp ((-((B + n * S) / (r * S * B))) * t)) + (2 * k - n) * V / (2 * n) * exp ((-((B + n * S) / (r * S * B))) * t)) _ t :=
    (((((hasDerivAt_id' _).const_mul (-((B + n * S) / (r * S * B)))).exp.const_sub 1).const_mul ((2 * k - n) * S * V / (2 * (B + n * S)))).const_add (V / 2)).fun_add (((hasDerivAt_id' _).const_mul (-((B + n * S) / (r * S * B)))).exp.const_mul ((2 * k - n) * V / (2 * n)))
  rw [hder.deriv]
  field_simp
  ring

/-- When the correct shift is nonzero, the ratio of the wrong shift to the correct one is 1 + nS/B, independent of k and V. -/
theorem ratio_of_wrong_to_correct_shift (B S V n k dv dw : ℝ) (hB : 0 < B) (hS : 0 < S) (hV : 0 < V) (hn : 0 < n) (hk : 0 < k)
    (hne : dv ≠ 0) (edv : dv = (2 * k - n) * S * V / (2 * (B + n * S)))
    (edw : dw = (2 * k - n) * S * V / (2 * B)) :
    dw / dv = 1 + n * S / B := by
  subst edw edv
  grind

/-- If the j majority cells have capacitance S(1−d) and the n−j others S(1+d), the net capacitance in favour of the majority, in units of S, is 2j − n − nd. -/
theorem worst_case_majority_weight_with_unequal_cells (d j n : ℝ) (hd : 0 < d) (hj : 0 < j) (hn : 0 < n) :
    j * (1 - d) - (n - j) * (1 + d) = 2 * j - n - n * d := by
  ring

end ChargeSharingOnADramBitline
